import Mathlib

/-!
# Stresses in a wire core bonded to an expanding shell

A long cylindrical core of radius a is perfectly bonded to a shell of thickness t and outer radius b. Both are linear elastic and isotropic, with the same Young's modulus Y and Poisson ratio nu, and strains are small. If free, the shell would expand by the uniform isotropic strain eps; the core has no free strain. The outer surface is free of traction and the net axial force is zero. The section considered is far from the ends.

f is the shell's fraction of the cross-sectional area, ez the common axial strain, and lam and mu are the Lamé constants. At distance r from the axis, uc is the radial displacement in the core. Dc is the fractional change of the core's cross-sectional area. src and szc are the radial and axial stresses in the core, with tension positive.
-/

open Real

namespace StressesInAWireCoreBonded

/-- For the core displacement uc and the axial strain ez, Hooke's law gives the radial core stress Y·eps·f/(2(1 − nu)). -/
theorem core_radial_stress_from_displacement (r a t Y nu eps b f ez lam mu src Dc uc : ℝ) (hr : 0 < r) (ha : 0 < a) (ht : 0 < t)
    (hY : 0 < Y) (hnu : 0 < nu) (heps : 0 < eps) (hne : (1 + nu) * (1 - 2 * nu) ≠ 0)
    (hne1 : 2 * (1 - nu) ≠ 0) (hne2 : 1 - nu ≠ 0) (eb : b = a + t)
    (ef : f = 1 - a ^ 2 / b ^ 2) (eez : ez = eps * f)
    (elam : lam = Y * nu / ((1 + nu) * (1 - 2 * nu))) (emu : mu = Y / (2 * (1 + nu)))
    (esrc : src = Y * eps * f / (2 * (1 - nu)))
    (eDc : Dc = eps * f * (1 - 3 * nu) / (1 - nu)) (euc : uc = Dc * r / 2) :
    lam * (deriv (fun r ↦ eps * (1 - a ^ 2 / (a + t) ^ 2) * (1 - 3 * nu) / (1 - nu) * r / 2) r + uc / r + ez) + 2 * mu * deriv (fun r ↦ eps * (1 - a ^ 2 / (a + t) ^ 2) * (1 - 3 * nu) / (1 - nu) * r / 2) r = src := by
  subst euc eDc esrc emu elam eez ef eb
  have hder : HasDerivAt (fun r ↦ eps * (1 - a ^ 2 / (a + t) ^ 2) * (1 - 3 * nu) / (1 - nu) * r / 2) _ r :=
    ((hasDerivAt_id' _).const_mul (eps * (1 - a ^ 2 / (a + t) ^ 2) * (1 - 3 * nu) / (1 - nu))).div_const 2
  rw [hder.deriv]
  grind

/-- For the same displacement and axial strain, Hooke's law gives the axial core stress Y·eps·f/(1 − nu). -/
theorem core_axial_stress_from_displacement (r a t Y nu eps b f ez lam mu szc Dc uc : ℝ) (hr : 0 < r) (ha : 0 < a) (ht : 0 < t)
    (hY : 0 < Y) (hnu : 0 < nu) (heps : 0 < eps) (hne : (1 + nu) * (1 - 2 * nu) ≠ 0)
    (hne1 : 1 - nu ≠ 0) (eb : b = a + t) (ef : f = 1 - a ^ 2 / b ^ 2) (eez : ez = eps * f)
    (elam : lam = Y * nu / ((1 + nu) * (1 - 2 * nu))) (emu : mu = Y / (2 * (1 + nu)))
    (eszc : szc = Y * eps * f / (1 - nu)) (eDc : Dc = eps * f * (1 - 3 * nu) / (1 - nu))
    (euc : uc = Dc * r / 2) :
    lam * (deriv (fun r ↦ eps * (1 - a ^ 2 / (a + t) ^ 2) * (1 - 3 * nu) / (1 - nu) * r / 2) r + uc / r + ez) + 2 * mu * ez = szc := by
  subst euc eDc eszc emu elam eez ef eb
  have hder : HasDerivAt (fun r ↦ eps * (1 - a ^ 2 / (a + t) ^ 2) * (1 - 3 * nu) / (1 - nu) * r / 2) _ r :=
    ((hasDerivAt_id' _).const_mul (eps * (1 - a ^ 2 / (a + t) ^ 2) * (1 - 3 * nu) / (1 - nu))).div_const 2
  rw [hder.deriv]
  grind

/-- At the interface, the hoop stress in the shell minus the hoop stress in the core, which equals src, is −Y·eps/(1 − nu). -/
theorem hoop_stress_jump_at_interface (a t Y nu eps b f src : ℝ) (ha : 0 < a) (ht : 0 < t) (hY : 0 < Y) (hnu : 0 < nu)
    (heps : 0 < eps) (hne : 2 * (1 - nu) ≠ 0) (hne1 : 1 - nu ≠ 0) (eb : b = a + t)
    (ef : f = 1 - a ^ 2 / b ^ 2) (esrc : src = Y * eps * f / (2 * (1 - nu))) :
    (-Y) * eps * a ^ 2 / (2 * (1 - nu)) * (1 / a ^ 2 + 1 / (a + t) ^ 2) - src = (-Y) * eps / (1 - nu) := by
  subst esrc ef eb
  field_simp
  ring

end StressesInAWireCoreBonded
